import Mathlib

/-!
# Ozone decay in three elementary steps: the rate law with steady oxygen atoms

Ozone decays by mass action in a closed, uniform gas at fixed temperature and volume: O₃+M → O+O₂+M (rate constant kone), its reverse (krev), and O+O₃ → 2O₂ (k). The collision partner M has constant density m; a = kone·m and b = krev·m. The number densities of O₃, O₂ and O are x, y, z, with time derivatives dx, dy, dz; t is time. An atom's inverse lifetime is lam = b·y+k·x, and p = k·x/lam is its probability of reacting with ozone. Rfull = 2·kone·k·m·x²/(krev·m·y+k·x) is the ozone loss rate with steady atoms. With xi the initial ozone density, the scaled densities are u = x/xi, v = y/xi, w = k·z/a. Y is the O₂ density after complete decay. Densities and rate constants are taken positive.
-/

open Real

namespace OzoneDecayInThreeElementarySteps

/-- The rate equations give 3·dx + 2·dy = −dz, so the total density of oxygen nuclei has zero rate of change. -/
theorem rate_equations_conserve_oxygen_nuclei (x y z a b k dx dy dz : ℝ) (hx : 0 < x) (hy : 0 < y) (hz : 0 < z) (ha : 0 < a)
    (hb : 0 < b) (hk : 0 < k) (edx : dx = (-a) * x + b * y * z - k * x * z)
    (edy : dy = a * x - b * y * z + 2 * k * x * z) (edz : dz = a * x - b * y * z - k * x * z) :
    3 * dx + 2 * dy = -dz := by
  subst edz edy edx
  ring

/-- The rates of change of the ozone and atom densities add up to −2·k·x·z, twice the event rate of O + O₃ → 2O₂ with a minus sign. -/
theorem ozone_plus_atom_balance (x y z a b k dx dz : ℝ) (hx : 0 < x) (hy : 0 < y) (hz : 0 < z) (ha : 0 < a) (hb : 0 < b)
    (hk : 0 < k) (edx : dx = (-a) * x + b * y * z - k * x * z)
    (edz : dz = a * x - b * y * z - k * x * z) :
    dx + dz = (-2) * k * x * z := by
  subst edz edx
  ring

/-- The rate of change of the atom density can be written as k·x·(a/k − z) − b·y·z. -/
theorem atom_balance_rearranged (x y z a b k dz : ℝ) (hx : 0 < x) (hy : 0 < y) (hz : 0 < z) (ha : 0 < a) (hb : 0 < b)
    (hk : 0 < k) (edz : dz = a * x - b * y * z - k * x * z) :
    dz = k * x * (a / k - z) - b * y * z := by
  subst edz
  field_simp
  ring

/-- The right side of the ozone rate equation, written in the scaled densities and divided by a·xi, equals −u + (b/k)·v·w − u·w. -/
theorem ozone_balance_in_scaled_densities (a b k xi u v w : ℝ) (ha : 0 < a) (hb : 0 < b) (hk : 0 < k) (hxi : 0 < xi) (hu : 0 < u)
    (hv : 0 < v) (hw : 0 < w) :
    ((-a) * (xi * u) + b * (xi * v) * (a * w / k) - k * (xi * u) * (a * w / k)) / (a * xi) = (-u) + b / k * v * w - u * w := by
  field_simp

/-- The right side of the atom rate equation, written in the scaled densities and divided by a·xi, equals u − ((b/k)·v + u)·w. -/
theorem atom_balance_in_scaled_densities (a b k xi u v w : ℝ) (ha : 0 < a) (hb : 0 < b) (hk : 0 < k) (hxi : 0 < xi) (hu : 0 < u)
    (hv : 0 < v) (hw : 0 < w) :
    (a * (xi * u) - b * (xi * v) * (a * w / k) - k * (xi * u) * (a * w / k)) / (a * xi) = u - (b / k * v + u) * w := by
  field_simp
  ring

/-- At the atom density z = a·x/lam, the net production of atoms a·x − b·y·z − k·x·z is zero. The identity is stated with a·x added to both sides. -/
theorem atom_balance_vanishes_at_steady_density (x y a b k lam : ℝ) (hx : 0 < x) (hy : 0 < y) (ha : 0 < a) (hb : 0 < b) (hk : 0 < k)
    (elam : lam = b * y + k * x) :
    a * x - b * y * (a * x / lam) - k * x * (a * x / lam) + a * x = a * x := by
  subst elam
  field_simp
  ring

/-- At the steady scaled atom density w = u/((b/k)·v + u), the right side of the scaled ozone equation equals −2u²/((b/k)·v + u). -/
theorem scaled_ozone_balance_with_steady_atoms (b k u v : ℝ) (hb : 0 < b) (hk : 0 < k) (hu : 0 < u) (hv : 0 < v) :
    (-u) + b / k * v * (u / (b / k * v + u)) - u * (u / (b / k * v + u)) = (-2) * u ^ 2 / (b / k * v + u) := by
  field_simp
  ring

/-- With the steady atom density kone·m·x/(krev·m·y + k·x) inserted in the ozone rate equation, the net ozone loss rate equals Rfull. -/
theorem ozone_loss_rate_with_steady_atoms (x y k m kone krev Rfull : ℝ) (hx : 0 < x) (hy : 0 < y) (hk : 0 < k) (hm : 0 < m)
    (hkone : 0 < kone) (hkrev : 0 < krev)
    (eRfull : Rfull = 2 * kone * k * m * x ^ 2 / (krev * m * y + k * x)) :
    -((-(kone * m)) * x + krev * m * y * (kone * m * x / (krev * m * y + k * x)) - k * x * (kone * m * x / (krev * m * y + k * x))) = Rfull := by
  subst eRfull
  field_simp
  ring

/-- Without any steady-state assumption, the rate equations give the ozone loss rate −dx as 2·a·p·x plus the term (1 − 2p)·dz. -/
theorem exact_ozone_loss_is_steady_law_plus_residual (x y z a b k dx dz lam p : ℝ) (hx : 0 < x) (hy : 0 < y) (hz : 0 < z) (ha : 0 < a)
    (hb : 0 < b) (hk : 0 < k) (edx : dx = (-a) * x + b * y * z - k * x * z)
    (edz : dz = a * x - b * y * z - k * x * z) (elam : lam = b * y + k * x)
    (ep : p = k * x / lam) :
    -dx = 2 * a * p * x + (1 - 2 * p) * dz := by
  subst ep elam edz edx
  field_simp
  ring

/-- Along y = Y − 3x/2, the derivative of the steady atom density a·x/lam with respect to x is a·b·Y/lam², where lam = b·Y + (k − 3b/2)·x is assumed nonzero. -/
theorem derivative_of_steady_atom_density_in_ozone_density (x a b k Y : ℝ) (hx : 0 < x) (ha : 0 < a) (hb : 0 < b) (hk : 0 < k) (hY : 0 < Y)
    (hne : b * (Y - 3 * x / 2) + k * x ≠ 0) (hne1 : (b * Y + (k - 3 * b / 2) * x) ^ 2 ≠ 0) :
    deriv (fun x ↦ a * x / (b * (Y - 3 * x / 2) + k * x)) x = a * b * Y / (b * Y + (k - 3 * b / 2) * x) ^ 2 := by
  have hder : HasDerivAt (fun x ↦ a * x / (b * (Y - 3 * x / 2) + k * x)) _ x :=
    ((hasDerivAt_id' _).const_mul a).fun_div ((((((hasDerivAt_id' _).const_mul 3).div_const 2).const_sub Y).const_mul b).fun_add ((hasDerivAt_id' _).const_mul k)) hne
  rw [hder.deriv]
  ring

/-- Twice the dissociation rate kone·m·x, multiplied by the probability k·x/(krev·m·y + k·x) that the released atom reacts with ozone, equals Rfull. -/
theorem loss_rate_is_twice_dissociation_rate_times_branching_probability (x y k m kone krev Rfull : ℝ) (hx : 0 < x) (hy : 0 < y) (hk : 0 < k) (hm : 0 < m)
    (hkone : 0 < kone) (hkrev : 0 < krev)
    (eRfull : Rfull = 2 * kone * k * m * x ^ 2 / (krev * m * y + k * x)) :
    2 * (kone * m) * (k * x / (krev * m * y + k * x)) * x = Rfull := by
  subst eRfull
  ring

/-- At fixed x and y, the start-up atom density (a·x/lam)·(1 − exp(−lam·t)) has the time derivative a·x·exp(−lam·t) for t > 0. -/
theorem time_derivative_of_startup_atom_density (x y a b k t lam : ℝ) (hx : 0 < x) (hy : 0 < y) (ha : 0 < a) (hb : 0 < b) (hk : 0 < k)
    (ht : 0 < t) (elam : lam = b * y + k * x) :
    deriv (fun t ↦ a * x * (1 - exp ((-(b * y + k * x)) * t)) / (b * y + k * x)) t = a * x * exp ((-lam) * t) := by
  subst elam
  have hder : HasDerivAt (fun t ↦ a * x * (1 - exp ((-(b * y + k * x)) * t)) / (b * y + k * x)) _ t :=
    ((((hasDerivAt_id' _).const_mul (-(b * y + k * x))).exp.const_sub 1).const_mul (a * x)).div_const (b * y + k * x)
  rw [hder.deriv]
  field_simp

end OzoneDecayInThreeElementarySteps
